import Mathlib

/-!
# Effective permittivity of resin-coated water spheres

A water core of radius a sits in a concentric resin shell of outer radius b, in a uniform electrostatic field E₁. Both materials are lossless, with relative permittivities xw (water) and xr (resin), and q = a³/b³ is the core's volume fraction. With r the distance from the centre and θ the angle from the field, the potential is −Kw·E₁·r·cos θ in the core and −(As + Bs·a³/r³)·E₁·r·cos θ in the shell. Kw is thus the core field divided by E₁. The abbreviation Dq stands for (1 − q)·xw + (2 + q)·xr. The surrounding medium has the relative permittivity mix, chosen so that the field outside the sphere stays uniform; mix is the effective permittivity of wet resin filled with such spheres. x2 is a second value of the water permittivity.
-/

open Real

namespace EffectivePermittivityOfResinCoatedWater

/-- The coefficients Kw, As and Bs satisfy the continuity of the potential at the surface of the water core. -/
theorem potential_continuous_at_core_surface (xr xw q Dq Bs As Kw : ℝ) (hxr : 0 < xr) (hxw : 0 < xw) (hq : 0 < q) (hne : Dq ≠ 0)
    (eDq : Dq = (1 - q) * xw + (2 + q) * xr) (eBs : Bs = (xr - xw) / Dq)
    (eAs : As = 1 - q * Bs) (eKw : Kw = 3 * xr / Dq) :
    Kw = As + Bs := by
  subst eKw eAs eBs eDq
  grind

/-- The coefficients satisfy the continuity of the normal electric flux between the water core and the resin shell. -/
theorem normal_flux_continuous_at_core_surface (xr xw q Dq Bs As Kw : ℝ) (hxr : 0 < xr) (hxw : 0 < xw) (hq : 0 < q) (hne : Dq ≠ 0)
    (eDq : Dq = (1 - q) * xw + (2 + q) * xr) (eBs : Bs = (xr - xw) / Dq)
    (eAs : As = 1 - q * Bs) (eKw : Kw = 3 * xr / Dq) :
    xw * Kw = xr * (As - 2 * Bs) := by
  subst eKw eAs eBs eDq
  grind

/-- The effective permittivity mix satisfies the continuity of the normal electric flux between the resin shell and the surrounding medium. -/
theorem normal_flux_continuous_at_outer_surface (xr xw q Dq Bs As mix : ℝ) (hxr : 0 < xr) (hxw : 0 < xw) (hq : 0 < q) (hne : Dq ≠ 0)
    (eDq : Dq = (1 - q) * xw + (2 + q) * xr) (eBs : Bs = (xr - xw) / Dq)
    (eAs : As = 1 - q * Bs) (emix : mix = xr * (1 - 3 * q * Bs)) :
    mix = xr * (As - 2 * q * Bs) := by
  subst emix eAs eBs eDq
  ring

/-- The derivative of the effective permittivity with respect to the water permittivity, at fixed resin permittivity and volume fraction, is the core's volume fraction times the square of the core field ratio Kw. -/
theorem deriv_effective_permittivity_water (xr xw q Dq Kw : ℝ) (hxr : 0 < xr) (hxw : 0 < xw) (hq : 0 < q) (hne : Dq ≠ 0)
    (hne1 : (1 - q) * xw + (2 + q) * xr ≠ 0) (eDq : Dq = (1 - q) * xw + (2 + q) * xr)
    (eKw : Kw = 3 * xr / Dq) :
    deriv (fun xw ↦ xr * (1 - 3 * q * ((xr - xw) / ((1 - q) * xw + (2 + q) * xr)))) xw = q * Kw ^ 2 := by
  subst eKw eDq
  have hder : HasDerivAt (fun xw ↦ xr * (1 - 3 * q * ((xr - xw) / ((1 - q) * xw + (2 + q) * xr)))) _ xw :=
    (((((hasDerivAt_id' _).const_sub xr).fun_div (((hasDerivAt_id' _).const_mul (1 - q)).add_const ((2 + q) * xr)) hne1).const_mul (3 * q)).const_sub 1).const_mul xr
  rw [hder.deriv]
  field_simp
  ring

/-- The derivative of the effective permittivity with respect to the resin permittivity, at fixed water permittivity and volume fraction, is (1 − q)·(As² + 2·q·Bs²). -/
theorem deriv_effective_permittivity_resin (xr xw q Dq Bs As : ℝ) (hxr : 0 < xr) (hxw : 0 < xw) (hq : 0 < q) (hne : Dq ≠ 0)
    (hne1 : (1 - q) * xw + (2 + q) * xr ≠ 0) (eDq : Dq = (1 - q) * xw + (2 + q) * xr)
    (eBs : Bs = (xr - xw) / Dq) (eAs : As = 1 - q * Bs) :
    deriv (fun xr ↦ xr * (1 - 3 * q * ((xr - xw) / ((1 - q) * xw + (2 + q) * xr)))) xr = (1 - q) * (As ^ 2 + 2 * q * Bs ^ 2) := by
  subst eAs eBs eDq
  have hder : HasDerivAt (fun xr ↦ xr * (1 - 3 * q * ((xr - xw) / ((1 - q) * xw + (2 + q) * xr)))) _ xr :=
    (hasDerivAt_id' _).fun_mul (((((hasDerivAt_id' _).sub_const xw).fun_div (((hasDerivAt_id' _).const_mul (2 + q)).const_add ((1 - q) * xw)) hne1).const_mul (3 * q)).const_sub 1)
  rw [hder.deriv]
  grind

/-- The field energies of the water core and the resin shell, in units of ½ε₀E₁² times the volume of the coated sphere, add up to the effective permittivity. -/
theorem core_and_shell_energies_sum_to_effective_permittivity (xr xw q Dq Bs As Kw mix : ℝ) (hxr : 0 < xr) (hxw : 0 < xw) (hq : 0 < q) (hne : Dq ≠ 0)
    (eDq : Dq = (1 - q) * xw + (2 + q) * xr) (eBs : Bs = (xr - xw) / Dq)
    (eAs : As = 1 - q * Bs) (eKw : Kw = 3 * xr / Dq) (emix : mix = xr * (1 - 3 * q * Bs)) :
    q * xw * Kw ^ 2 + xr * (1 - q) * (As ^ 2 + 2 * q * Bs ^ 2) = mix := by
  subst emix eKw eAs eBs eDq
  grind

/-- The resin and water permittivities, each multiplied by the derivative of the effective permittivity with respect to it, add up to the effective permittivity. -/
theorem euler_relation_effective_permittivity (xr xw q Dq Bs mix : ℝ) (hxr : 0 < xr) (hxw : 0 < xw) (hq : 0 < q) (hne : Dq ≠ 0)
    (hne1 : (1 - q) * xw + (2 + q) * xr ≠ 0) (eDq : Dq = (1 - q) * xw + (2 + q) * xr)
    (eBs : Bs = (xr - xw) / Dq) (emix : mix = xr * (1 - 3 * q * Bs)) :
    xr * deriv (fun xr ↦ xr * (1 - 3 * q * ((xr - xw) / ((1 - q) * xw + (2 + q) * xr)))) xr + xw * deriv (fun xw ↦ xr * (1 - 3 * q * ((xr - xw) / ((1 - q) * xw + (2 + q) * xr)))) xw = mix := by
  subst emix eBs eDq
  have hder1 : HasDerivAt (fun xr ↦ xr * (1 - 3 * q * ((xr - xw) / ((1 - q) * xw + (2 + q) * xr)))) _ xr :=
    (hasDerivAt_id' _).fun_mul (((((hasDerivAt_id' _).sub_const xw).fun_div (((hasDerivAt_id' _).const_mul (2 + q)).const_add ((1 - q) * xw)) hne1).const_mul (3 * q)).const_sub 1)
  have hder2 : HasDerivAt (fun xw ↦ xr * (1 - 3 * q * ((xr - xw) / ((1 - q) * xw + (2 + q) * xr)))) _ xw :=
    (((((hasDerivAt_id' _).const_sub xr).fun_div (((hasDerivAt_id' _).const_mul (1 - q)).add_const ((2 + q) * xr)) hne1).const_mul (3 * q)).const_sub 1).const_mul xr
  rw [hder1.deriv, hder2.deriv]
  ring

/-- When the water permittivity changes from xw to x2, the effective permittivity changes by x2 − xw times the core's volume fraction times the product of the core field ratios before and after the change. -/
theorem effective_permittivity_change_for_finite_water_change (xr xw x2 q Dq Kw Bs mix : ℝ) (hxr : 0 < xr) (hxw : 0 < xw) (hx2 : 0 < x2) (hq : 0 < q)
    (hne : Dq ≠ 0) (hne1 : (1 - q) * x2 + (2 + q) * xr ≠ 0)
    (eDq : Dq = (1 - q) * xw + (2 + q) * xr) (eKw : Kw = 3 * xr / Dq)
    (eBs : Bs = (xr - xw) / Dq) (emix : mix = xr * (1 - 3 * q * Bs)) :
    xr * (1 - 3 * q * ((xr - x2) / ((1 - q) * x2 + (2 + q) * xr))) - mix = (x2 - xw) * q * Kw * (3 * xr / ((1 - q) * x2 + (2 + q) * xr)) := by
  subst emix eBs eKw eDq
  grind

end EffectivePermittivityOfResinCoatedWater
